import Mathlib

/-!
# Second differences of the energy and the density functional at integer electron number in the symmetric Hubbard dimer

The symmetric Hubbard dimer has two sites with one orbital each and zero site energies. Here ts is the hopping parameter t (matrix element −t), us is the on-site repulsion U, and lam is the coupling constant λ scaling the interaction; all are positive. Rl is R = √(λ²U²/4 + 4t²), and Em = λU/2 − R is the two-electron ground-state energy.

The lowest energies f₀, …, f₄ for zero to four electrons are taken as given: 0, −t, Em, λU − t and 2λU. At fractional electron number N with equal site occupations, the density functional is the minimum of kinetic plus scaled interaction energy over statistical mixtures. Its expression for 1 ≤ N ≤ 3, also taken as given, is F(N) = λU(N−1)/2 − R + (R−t)|N−2|.
-/

open Real

namespace SecondDifferencesOfTheEnergyAnd

/-- The second difference of the lowest energies at one electron, f₂ − 2f₁ + f₀, equals λU/2 + 2t − R. -/
theorem energy_second_difference_at_one_electron (ts us lam Rl Em : ℝ) (hts : 0 < ts) (hus : 0 < us) (hlam : 0 < lam)
    (eRl : Rl = √(lam ^ 2 * us ^ 2 / 4 + 4 * ts ^ 2)) (eEm : Em = lam * us / 2 - Rl) :
    Em - 2 * (-ts) + 0 = lam * us / 2 + 2 * ts - Rl := by
  subst eEm eRl
  ring

/-- The second difference of the lowest energies at two electrons (half filling), f₃ − 2f₂ + f₁, equals 2R − 2t. -/
theorem energy_second_difference_at_two_electrons (ts us lam Rl Em : ℝ) (hts : 0 < ts) (hus : 0 < us) (hlam : 0 < lam)
    (eRl : Rl = √(lam ^ 2 * us ^ 2 / 4 + 4 * ts ^ 2)) (eEm : Em = lam * us / 2 - Rl) :
    lam * us - ts - 2 * Em + (-ts) = 2 * Rl - 2 * ts := by
  subst eEm eRl
  ring

/-- The second difference of the lowest energies at three electrons, f₄ − 2f₃ + f₂, equals λU/2 + 2t − R. -/
theorem energy_second_difference_at_three_electrons (ts us lam Rl Em : ℝ) (hts : 0 < ts) (hus : 0 < us) (hlam : 0 < lam)
    (eRl : Rl = √(lam ^ 2 * us ^ 2 / 4 + 4 * ts ^ 2)) (eEm : Em = lam * us / 2 - Rl) :
    2 * lam * us - 2 * (lam * us - ts) + Em = lam * us / 2 + 2 * ts - Rl := by
  subst eEm eRl
  ring

/-- At N = 1 the expression for F(N) equals the lowest one-electron energy, −t. -/
theorem functional_at_one_electron_eq_ground_energy (ts us lam : ℝ) (hts : 0 < ts) (hus : 0 < us) (hlam : 0 < lam) :
    lam * us * (1 - 1) / 2 - √(lam ^ 2 * us ^ 2 / 4 + 4 * ts ^ 2) + (√(lam ^ 2 * us ^ 2 / 4 + 4 * ts ^ 2) - ts) * |1 - 2| = -ts := by
  ring

/-- At N = 2 the expression for F(N) equals the two-electron ground-state energy, Em = λU/2 − R. -/
theorem functional_at_two_electrons_eq_ground_energy (ts us lam Rl Em : ℝ) (hts : 0 < ts) (hus : 0 < us) (hlam : 0 < lam)
    (eRl : Rl = √(lam ^ 2 * us ^ 2 / 4 + 4 * ts ^ 2)) (eEm : Em = lam * us / 2 - Rl) :
    lam * us * (2 - 1) / 2 - √(lam ^ 2 * us ^ 2 / 4 + 4 * ts ^ 2) + (√(lam ^ 2 * us ^ 2 / 4 + 4 * ts ^ 2) - ts) * |2 - 2| = Em := by
  subst eEm eRl
  ring

/-- At N = 3 the expression for F(N) equals the lowest three-electron energy, λU − t. -/
theorem functional_at_three_electrons_eq_ground_energy (ts us lam : ℝ) (hts : 0 < ts) (hus : 0 < us) (hlam : 0 < lam) :
    lam * us * (3 - 1) / 2 - √(lam ^ 2 * us ^ 2 / 4 + 4 * ts ^ 2) + (√(lam ^ 2 * us ^ 2 / 4 + 4 * ts ^ 2) - ts) * |3 - 2| = lam * us - ts := by
  ring

end SecondDifferencesOfTheEnergyAnd
